import Mathlib

/-!
# Drift of a charged ion sheet across the oxide on 4H-SiC

An oxide on 4H-SiC, of thickness Xs and permittivity ep, contains one uniform sheet of positive ions with charge per area sg, and no other charge. The gate is negative, and the oxide voltage has fixed magnitude Vs. The ions start at the SiC interface and drift together towards the gate with constant mobility μ, without diffusion; p is the sheet's distance from the interface.

F1 and F2 are the fields on the sheet's interface side and gate side, positive towards the gate. Gauss's law and the fixed voltage determine them, and the sheet feels their mean.

The charge parameter is b = sg·Xs/(ep·Vs), the scaled time is tau = μ·Vs·t/Xs² for time t, and ub is the scaled position p/Xs. Until arrival at the gate, the drift equation is d(ub)/d(tau) = 1 + b·(ub − 1/2).
-/

open Real

namespace DriftOfAChargedIonSheet

/-- For the fields F1 = Vs/Xs − (sg/ep)·(1 − p/Xs) and F2 = F1 + sg/ep on the two sides of the sheet, the mean field is (Vs/Xs)·[1 + b·(p/Xs − 1/2)], where b stands for sg·Xs/(ep·Vs). -/
theorem mean_field_on_sheet_linear_in_position (p sg ep Xs Vs F1 F2 : ℝ) (hp : 0 < p) (hsg : 0 < sg) (hep : 0 < ep) (hXs : 0 < Xs)
    (hVs : 0 < Vs) (eF1 : F1 = Vs / Xs - sg / ep * (1 - p / Xs)) (eF2 : F2 = F1 + sg / ep) :
    (F1 + F2) / 2 = Vs / Xs * (1 + sg * Xs / (ep * Vs) * (p / Xs - 1 / 2)) := by
  subst eF2 eF1
  field_simp
  ring

/-- For b > 0 and tau > 0, the trajectory ub = (1/b − 1/2)·(exp(b·tau) − 1) has derivative 1 + b·(ub − 1/2) with respect to the scaled time tau. -/
theorem exponential_trajectory_satisfies_drift_equation (b tau ub : ℝ) (hb : 0 < b) (htau : 0 < tau)
    (eub : ub = (1 / b - 1 / 2) * (exp (b * tau) - 1)) :
    deriv (fun tau ↦ (1 / b - 1 / 2) * (exp (b * tau) - 1)) tau = 1 + b * (ub - 1 / 2) := by
  subst eub
  have hder : HasDerivAt (fun tau ↦ (1 / b - 1 / 2) * (exp (b * tau) - 1)) _ tau :=
    (((hasDerivAt_id' _).const_mul b).exp.sub_const 1).const_mul (1 / b - 1 / 2)
  rw [hder.deriv]
  field_simp
  ring

/-- For b > 0, the scaled position (1/b − 1/2)·(exp(b·tau) − 1) is zero at tau = 0, so this trajectory starts at the interface. -/
theorem exponential_trajectory_starts_at_interface (b : ℝ) (hb : 0 < b) :
    (1 / b - 1 / 2) * (exp (b * 0) - 1) = 0 := by
  norm_num

end DriftOfAChargedIonSheet
